import Mathlib

/-!
# Valley occupation and valley entropy of strained silicon

Silicon is modelled by six equivalent conduction valleys, two along each cube axis, holding nondegenerate electrons in equilibrium at temperature T. A stress along [001] shifts the valleys rigidly and puts four of them (the quartet) at an energy Δ above the other two (the pair), with Δ positive in compression. The variable x = Δ/(kT) is the scaled stress, where k is Boltzmann's constant.

Zv = 2 + 4 exp(−x) is the partition function of the six valleys, with energies measured from the pair. Pv = 2/Zv is the probability that an electron is in the pair, and Qv = 1 − Pv is the probability that it is in the quartet. The valley entropy per electron, S = −k Σ pᵢ ln pᵢ over the six valley probabilities pᵢ, is given by S/k = ln Zv + x·Qv. Both derivatives are taken with respect to x.
-/

open Real

namespace ValleyOccupationAndValleyEntropyOf

/-- The derivative of the pair probability 2/(2 + 4 exp(−x)) with respect to the scaled stress x equals Pv·Qv, the product of the pair and quartet probabilities. -/
theorem deriv_pair_probability_eq_product_of_probabilities (x Zv Pv Qv : ℝ) (eZv : Zv = 2 + 4 * exp (-x)) (ePv : Pv = 2 / Zv) (eQv : Qv = 1 - Pv) :
    deriv (fun x ↦ 2 / (2 + 4 * exp (-x))) x = Pv * Qv := by
  subst eQv ePv eZv
  have hder : HasDerivAt (fun x ↦ 2 / (2 + 4 * exp (-x))) _ x :=
    (hasDerivAt_const _ 2).fun_div (((hasDerivAt_id' _).fun_neg.exp.const_mul 4).const_add 2) (by positivity)
  rw [hder.deriv]
  field_simp
  ring

/-- The derivative of the valley entropy in units of k, ln Zv + x·Qv with Zv and Qv written out as functions of x, with respect to the scaled stress x equals −x·Pv·Qv. -/
theorem deriv_valley_entropy_eq_neg_scaled_stress_mul_probabilities (x Zv Pv Qv : ℝ) (eZv : Zv = 2 + 4 * exp (-x)) (ePv : Pv = 2 / Zv) (eQv : Qv = 1 - Pv) :
    deriv (fun x ↦ log (2 + 4 * exp (-x)) + x * (1 - 2 / (2 + 4 * exp (-x)))) x = (-x) * Pv * Qv := by
  subst eQv ePv eZv
  have hder : HasDerivAt (fun x ↦ log (2 + 4 * exp (-x)) + x * (1 - 2 / (2 + 4 * exp (-x)))) _ x :=
    ((((hasDerivAt_id' _).fun_neg.exp.const_mul 4).const_add 2).log (by positivity)).fun_add ((hasDerivAt_id' _).fun_mul (((hasDerivAt_const _ 2).fun_div (((hasDerivAt_id' _).fun_neg.exp.const_mul 4).const_add 2) (by positivity)).const_sub 1))
  rw [hder.deriv]
  field_simp
  ring

end ValleyOccupationAndValleyEntropyOf
